import Mathlib

/-!
# Algebraic steps toward the Maxwell accommodation factor of a long tube

A gas flows through a long, straight circular tube at uniform temperature, and its molecules do not collide with each other. At each wall collision, independently of its velocity and history, a molecule is reflected diffusely with probability f and specularly with probability 1 − f. Physically 0 < f ≤ 1; the theorems assume only f > 0. The quotient (1 − f)/f is the mean number of specular collisions before the next diffuse one. Specular reflection preserves the axial length of a wall-to-wall flight. For a fixed velocity, averaged over the cross-section, half a flight remains before the next wall collision, so 1/2 + (1 − f)/f counts the mean flights up to the next diffuse collision. The theorems are two algebraic steps in deriving the Maxwell accommodation factor (2 − f)/f, the ratio of the long-tube conductance to its fully diffuse value.
-/

open Real

namespace AlgebraicStepsTowardTheMaxwellAccommodation

/-- The mean number of specular collisions, (1 − f)/f, equals the specular probability 1 − f times one plus that same number. -/
theorem mean_specular_count_satisfies_recursion (f : ℝ) (hf : 0 < f) :
    (1 - f) * (1 + (1 - f) / f) = (1 - f) / f := by
  field_simp
  ring

/-- One half plus the mean number of specular collisions, (1 − f)/f, equals (2 − f)/(2f), which is half the Maxwell accommodation factor. -/
theorem half_plus_mean_specular_count_eq_half_accommodation_factor (f : ℝ) (hf : 0 < f) :
    1 / 2 + (1 - f) / f = (2 - f) / (2 * f) := by
  field_simp
  ring

end AlgebraicStepsTowardTheMaxwellAccommodation
